import Mathlib

/-!
# Growth of ripples on the freezing front of a dilute alloy

A planar front freezes at steady speed v into a dilute alloy melt, such as silicon with indium, and carries a small sinusoidal ripple. Solute diffuses in the melt alone, with diffusivity d. The front is isothermal and in local equilibrium, with isotropic interface energy and no kinetic undercooling.

The melt far from the front has solute fraction c0. The partition coefficient is kk, the magnitude of the liquidus slope ml, and the capillary coefficient gt (interface energy times melting temperature of the pure solid, divided by latent heat per volume). The ripple has wavenumber qs and displaces the front by x into the melt. Its concentration perturbation decays with distance z as exp(−bs·z).

The dimensionless quantities are p = d·qs/v, u = d·bs/v − 1 and aa = gt·v·kk/(ml·d·c0·(1 − kk)). The reduced growth rate is the growth rate times d/v².
-/

open Real

namespace GrowthOfRipplesOnTheFreezing

/-- The growth rate that the diffusion equation gives for the ripple, d·(bs² − qs²) − v·bs, equals v²/d times u·(1 + u) − p². -/
theorem diffusive_growth_rate_in_reduced_variables (v d u p bs qs : ℝ) (hv : 0 < v) (hd : 0 < d) (hu : 0 < u) (hp : 0 < p)
    (ebs : bs = v * (1 + u) / d) (eqs : qs = p * v / d) :
    d * (bs ^ 2 - qs ^ 2) - v * bs = v ^ 2 / d * (u * (1 + u) - p ^ 2) := by
  subst eqs ebs
  field_simp
  ring

/-- The derivative of the melt concentration at the displaced front with respect to the displacement x, taken at x = 0, is −gt·qs²/ml. -/
theorem deriv_front_concentration_wrt_displacement (v d kk c0 ml gt u p qs : ℝ) (hv : 0 < v) (hd : 0 < d) (hkk : 0 < kk) (hc0 : 0 < c0)
    (hml : 0 < ml) (hgt : 0 < gt) (hu : 0 < u) (hp : 0 < p) (eqs : qs = p * v / d) :
    deriv (fun x ↦ c0 + c0 * (1 - kk) / kk * exp ((-v) * x / d) + x * (v * (c0 * (1 - kk) / kk) / d - gt * (p * v / d) ^ 2 / ml) * exp ((-(v * (1 + u) / d)) * x)) 0 = (-gt) * qs ^ 2 / ml := by
  subst eqs
  have hder : HasDerivAt (fun x ↦ c0 + c0 * (1 - kk) / kk * exp ((-v) * x / d) + x * (v * (c0 * (1 - kk) / kk) / d - gt * (p * v / d) ^ 2 / ml) * exp ((-(v * (1 + u) / d)) * x)) _ 0 :=
    (((((hasDerivAt_id' _).const_mul (-v)).div_const d).exp.const_mul (c0 * (1 - kk) / kk)).const_add c0).fun_add (((hasDerivAt_id' _).mul_const (v * (c0 * (1 - kk) / kk) / d - gt * (p * v / d) ^ 2 / ml)).fun_mul ((hasDerivAt_id' _).const_mul (-(v * (1 + u) / d))).exp)
  rw [hder.deriv]
  simp
  ring

/-- The reduced growth rate from the diffusion equation minus the one from the solute balance at the front equals the quadratic u² + aa·p²·u − p²·(1 − aa·kk). -/
theorem growth_rate_difference_eq_quadratic (kk u p aa : ℝ) (hkk : 0 < kk) (hu : 0 < u) (hp : 0 < p) (haa : 0 < aa) :
    u * (1 + u) - p ^ 2 - (u - aa * p ^ 2 * (u + kk)) = u ^ 2 + aa * p ^ 2 * u - p ^ 2 * (1 - aa * kk) := by
  ring

/-- With u²/(1 − aa·(u + kk)) in place of p², the reduced growth rate u·(1 + u) − p² equals u·(1 − aa·(1 + u)·(u + kk)) divided by 1 − aa·(u + kk), provided this divisor is not zero. -/
theorem reduced_growth_rate_with_wavenumber_eliminated (kk u aa : ℝ) (hkk : 0 < kk) (hu : 0 < u) (haa : 0 < aa) (hne : 1 - aa * (u + kk) ≠ 0) :
    u * (1 + u) - u ^ 2 / (1 - aa * (u + kk)) = u * (1 - aa * (1 + u) * (u + kk)) / (1 - aa * (u + kk)) := by
  field_simp
  ring

end GrowthOfRipplesOnTheFreezing
